import Mathlib

/-!
# Radiative damping of an adsorbate layer's vertical vibration: mode equation and wave identities

An adsorbate layer (areal density na, adsorbate mass m, clamped-substrate frequency ω₀) vibrates in phase, losing energy only to waves in an elastic substrate (density ρ, wave speed c). For substrate planes of spacing d joined by nearest-plane springs, the mode frequency ω obeys Ax⁴−Bx²+1=0, with x=ω/ω₀, A=1−2με, B=2−2με−μ², μ=na·mω₀/(ρc) and ε=ω₀d/(2c). The damped oscillation's energy loss rate Γ satisfies (Γ/ω₀)²=2/√A−B/A.

In the first two theorems, a is μ, b is ε, and z scales both με and μ². In the hexagonal-layer theorem, a is the nearest-neighbour distance. In the cubic-crystal theorem, a, b, q are the elastic constants C11, C12, C44; n=(n1,n2,n3) is the propagation vector and p=(p1,p2,p3) the polarization; S2 is Σ(nᵢpⱼ+nⱼpᵢ)² over i<j; Q1 and Q2 are two expressions for ρc² when n and p are unit vectors.
-/

open Real

namespace RadiativeDampingOfAnAdsorbateLayer

/-- The discriminant B² − 4A of the mode equation, taken as a quadratic in x², equals μ²[(μ + 2ε)² − 4]. -/
theorem mode_equation_discriminant_factorization (a b : ℝ) (ha : 0 < a) (hb : 0 < b) :
    (2 - 2 * a * b - a ^ 2) ^ 2 - 4 * (1 - 2 * a * b) = a ^ 2 * ((a + 2 * b) ^ 2 - 4) := by
  ring

/-- With με and μ² both multiplied by z, the expression 2/√A − B/A for (Γ/ω₀)² has derivative μ² with respect to z at z = 0. -/
theorem squared_loss_rate_first_order_coefficient (a b : ℝ) (ha : 0 < a) (hb : 0 < b) (hne : √(1 - 2 * a * b * 0) ≠ 0)
    (hne1 : 1 - 2 * a * b * 0 ≠ 0) :
    deriv (fun z ↦ 2 / √(1 - 2 * a * b * z) - (2 - 2 * a * b * z - a ^ 2 * z) / (1 - 2 * a * b * z)) 0 = a ^ 2 := by
  have hder : HasDerivAt (fun z ↦ 2 / √(1 - 2 * a * b * z) - (2 - 2 * a * b * z - a ^ 2 * z) / (1 - 2 * a * b * z)) _ 0 :=
    ((hasDerivAt_const _ 2).fun_div ((((hasDerivAt_id' _).const_mul (2 * a * b)).const_sub 1).sqrt (by positivity)) (by positivity)).fun_sub (((((hasDerivAt_id' _).const_mul (2 * a * b)).const_sub 2).fun_sub ((hasDerivAt_id' _).const_mul (a ^ 2))).fun_div (((hasDerivAt_id' _).const_mul (2 * a * b)).const_sub 1) (by positivity))
  rw [hder.deriv]
  simp
  ring

/-- For a hexagonal layer, the square of the shortest reciprocal vector length 4π/(√3 a) equals 8π²/√3 times the areal density 2/(√3 a²). -/
theorem hexagonal_reciprocal_vector_squared_in_terms_of_density (a : ℝ) (ha : 0 < a) :
    (4 * π / (√3 * a)) ^ 2 = 8 * π ^ 2 / √3 * (2 / (√3 * a ^ 2)) := by
  ring

/-- For a cubic crystal, the wave stiffness C11 Σnᵢ²pᵢ² + 2C12 Σnᵢpᵢnⱼpⱼ + C44·S2, with the second sum over i < j, equals C′|n|²|p|² + (C44 − C′)·S2 + ½(C11 + C12)(n·p)², where C′ = (C11 − C12)/2. -/
theorem cubic_wave_stiffness_decomposition (a b q n1 n2 n3 p1 p2 p3 S2 Q1 Q2 : ℝ) (ha : 0 < a) (hb : 0 < b) (hq : 0 < q)
    (eS2 : S2 = (n1 * p2 + n2 * p1) ^ 2 + (n1 * p3 + n3 * p1) ^ 2 + (n2 * p3 + n3 * p2) ^ 2)
    (eQ1 : Q1 = a * (n1 ^ 2 * p1 ^ 2 + n2 ^ 2 * p2 ^ 2 + n3 ^ 2 * p3 ^ 2) + 2 * b * (n1 * p1 * n2 * p2 + n1 * p1 * n3 * p3 + n2 * p2 * n3 * p3) + q * S2)
    (eQ2 : Q2 = (a - b) / 2 * (n1 ^ 2 + n2 ^ 2 + n3 ^ 2) * (p1 ^ 2 + p2 ^ 2 + p3 ^ 2) + (q - (a - b) / 2) * S2 + (a + b) / 2 * (n1 * p1 + n2 * p2 + n3 * p3) ^ 2) :
    Q1 = Q2 := by
  subst eQ2 eQ1 eS2
  ring

end RadiativeDampingOfAnAdsorbateLayer
